import Mathlib

/-!
# Error propagation from the band span and gap of an SSH chain

The Su–Schrieffer–Heeger (SSH) model describes polyacetylene as a rigid, infinite chain of independent electrons with alternating hopping elements −v and −w, where v and w are positive and unequal. Ds = 2(v + w) is the span from the bottom of the lower band to the top of the upper, and Gs = 2|v − w| is the gap. Hence the larger hopping is (Ds + Gs)/4, the smaller is (Ds − Gs)/4, and the dimerisation η = (w − v)/(w + v) has magnitude Gs/Ds.

Ds and Gs are data with independent errors, whose standard deviations are eD and eG. All four numbers are positive. First-order error propagation is taken as a premise: functions f and g of the data have covariance (∂f/∂Ds)(∂g/∂Ds)·eD² + (∂f/∂Gs)(∂g/∂Gs)·eG², and f = g gives the variance. The theorems evaluate these expressions.
-/

open Real

namespace ErrorPropagationFromTheBandSpan

/-- The propagated variance of the larger hopping (Ds + Gs)/4 equals (eD² + eG²)/16. -/
theorem variance_of_larger_hopping (Ds Gs eD eG : ℝ) (hDs : 0 < Ds) (hGs : 0 < Gs) (heD : 0 < eD) (heG : 0 < eG) :
    (deriv (fun Ds ↦ (Ds + Gs) / 4) Ds) ^ 2 * eD ^ 2 + (deriv (fun Gs ↦ (Ds + Gs) / 4) Gs) ^ 2 * eG ^ 2 = (eD ^ 2 + eG ^ 2) / 16 := by
  have hder1 : HasDerivAt (fun Ds ↦ (Ds + Gs) / 4) _ Ds :=
    ((hasDerivAt_id' _).add_const Gs).div_const 4
  have hder2 : HasDerivAt (fun Gs ↦ (Ds + Gs) / 4) _ Gs :=
    ((hasDerivAt_id' _).const_add Ds).div_const 4
  rw [hder1.deriv, hder2.deriv]
  ring

/-- The propagated covariance of the larger hopping (Ds + Gs)/4 and the smaller hopping (Ds − Gs)/4 equals (eD² − eG²)/16. -/
theorem covariance_of_larger_and_smaller_hopping (Ds Gs eD eG : ℝ) (hDs : 0 < Ds) (hGs : 0 < Gs) (heD : 0 < eD) (heG : 0 < eG) :
    deriv (fun Ds ↦ (Ds + Gs) / 4) Ds * deriv (fun Ds ↦ (Ds - Gs) / 4) Ds * eD ^ 2 + deriv (fun Gs ↦ (Ds + Gs) / 4) Gs * deriv (fun Gs ↦ (Ds - Gs) / 4) Gs * eG ^ 2 = (eD ^ 2 - eG ^ 2) / 16 := by
  have hder1 : HasDerivAt (fun Ds ↦ (Ds + Gs) / 4) _ Ds :=
    ((hasDerivAt_id' _).add_const Gs).div_const 4
  have hder2 : HasDerivAt (fun Ds ↦ (Ds - Gs) / 4) _ Ds :=
    ((hasDerivAt_id' _).sub_const Gs).div_const 4
  have hder3 : HasDerivAt (fun Gs ↦ (Ds + Gs) / 4) _ Gs :=
    ((hasDerivAt_id' _).const_add Ds).div_const 4
  have hder4 : HasDerivAt (fun Gs ↦ (Ds - Gs) / 4) _ Gs :=
    ((hasDerivAt_id' _).const_sub Ds).div_const 4
  rw [hder1.deriv, hder2.deriv, hder3.deriv, hder4.deriv]
  ring

/-- The first-order variance of the dimerisation magnitude Gs/Ds equals (Gs/Ds)² times the sum of the squared relative errors of the gap and the span, (eG/Gs)² + (eD/Ds)². -/
theorem first_order_variance_of_dimerisation_magnitude (Ds Gs eD eG : ℝ) (hDs : 0 < Ds) (hGs : 0 < Gs) (heD : 0 < eD) (heG : 0 < eG) :
    (deriv (fun Ds ↦ Gs / Ds) Ds) ^ 2 * eD ^ 2 + (deriv (fun Gs ↦ Gs / Ds) Gs) ^ 2 * eG ^ 2 = (Gs / Ds) ^ 2 * ((eG / Gs) ^ 2 + (eD / Ds) ^ 2) := by
  have hder1 : HasDerivAt (fun Ds ↦ Gs / Ds) _ Ds :=
    (hasDerivAt_const _ Gs).fun_div (hasDerivAt_id' _) (by positivity)
  have hder2 : HasDerivAt (fun Gs ↦ Gs / Ds) _ Gs :=
    (hasDerivAt_id' _).div_const Ds
  rw [hder1.deriv, hder2.deriv]
  field_simp
  ring

end ErrorPropagationFromTheBandSpan
